import Mathlib

/-!
# Doping and thickness of a unipolar drift layer

A uniformly doped n-type drift layer with fully ionised donors blocks a reverse voltage between a Schottky metal and a heavily doped substrate. The depletion approximation holds, and breakdown occurs when the largest field reaches a constant critical field Es. Vs is the potential drop across the layer at breakdown, qs the elementary charge and es the absolute permittivity. Ns and Ws are the donor density and thickness of the layer that is just fully depleted at breakdown.

In a punch-through layer the field reaches the substrate before breakdown. For such layers with the drop Vs held fixed, y is the thickness times Es/Vs, and y³/(2(y − 1)) is the specific on-resistance in units of Vs²/(μ·es·Es³), with electron mobility μ. For a layer of thickness Ws, nu is the donor density divided by Ns.
-/

open Real

namespace DopingAndThicknessOfAUnipolar

/-- For a layer with donor density Ns = es·Es²/(2·qs·Vs) and thickness Ws = 2·Vs/Es, the peak field at full depletion, qs·Ns·Ws/es, equals the critical field Es. -/
theorem peak_field_eq_critical_field (qs es Es Vs Ns Ws : ℝ) (hqs : 0 < qs) (hes : 0 < es) (hEs : 0 < Es) (hVs : 0 < Vs)
    (eNs : Ns = es * Es ^ 2 / (2 * qs * Vs)) (eWs : Ws = 2 * Vs / Es) :
    qs * Ns * Ws / es = Es := by
  subst eWs eNs
  field_simp

/-- The derivative of the scaled on-resistance y³/(2(y − 1)) with respect to the scaled thickness y is y²(2y − 3)/(2(y − 1)²). -/
theorem deriv_scaled_resistance_wrt_thickness (y : ℝ) (hy : 0 < y) (hne : 2 * (y - 1) ≠ 0) (hne1 : 2 * (y - 1) ^ 2 ≠ 0) :
    deriv (fun y ↦ y ^ 3 / (2 * (y - 1))) y = y ^ 2 * (2 * y - 3) / (2 * (y - 1) ^ 2) := by
  have hder : HasDerivAt (fun y ↦ y ^ 3 / (2 * (y - 1))) _ y :=
    ((hasDerivAt_id' _).fun_pow 3).fun_div (((hasDerivAt_id' _).sub_const 1).const_mul 2) hne
  rw [hder.deriv]
  field_simp
  ring

/-- The factor nu·(2 − nu)², by which the squared breakdown drop divided by the on-resistance changes in a punch-through layer of thickness Ws relative to nu = 1, has the derivative (2 − nu)(2 − 3·nu) with respect to the relative doping nu. -/
theorem deriv_voltage_sq_div_resistance_wrt_doping (nu : ℝ) (hnu : 0 < nu) :
    deriv (fun nu ↦ nu * (2 - nu) ^ 2) nu = (2 - nu) * (2 - 3 * nu) := by
  have hder : HasDerivAt (fun nu ↦ nu * (2 - nu) ^ 2) _ nu :=
    (hasDerivAt_id' _).fun_mul (((hasDerivAt_id' _).const_sub 2).fun_pow 2)
  rw [hder.deriv]
  ring

end DopingAndThicknessOfAUnipolar
